import Mathlib

/-!
# Recrystallisation with second-order recovery

During an isothermal anneal, new dislocation-free grains grow into a deformed matrix while recovery lowers the matrix dislocation density ρ by dρ/dt = −k ρ², with constant k > 0 and initial value ρ₀. The driving pressure on the grain boundaries is proportional to ρ, and the boundary speed is proportional to this pressure with constant mobility. All grains start at time t = 0 with zero radius, at independent, uniformly distributed centres, and grow as spheres until they meet.

The variable s is the time t divided by the recovery time 1/(k ρ₀). The driving pressure divided by its initial value is p = 1/(1 + s). With X the recrystallised volume fraction, the local Avrami exponent is n = d ln(−ln(1 − X))/d ln t = 3s/((1 + s) log(1 + s)), where log is the natural logarithm.
-/

open Real

namespace RecrystallisationWithSecondOrderRecovery

/-- For s > 0, the relative driving pressure p = 1/(1 + s) satisfies the second-order recovery law dp/ds = −p². -/
theorem relative_pressure_satisfies_second_order_rate_law (s : ℝ) (hs : 0 < s) :
    deriv (fun s ↦ 1 / (1 + s)) s = -(1 / (1 + s)) ^ 2 := by
  have hder : HasDerivAt (fun s ↦ 1 / (1 + s)) _ s :=
    (hasDerivAt_const _ 1).fun_div ((hasDerivAt_id' _).const_add 1) (by positivity)
  rw [hder.deriv]
  field_simp
  ring

/-- For s > 0, the local Avrami exponent n = 3s/((1 + s) log(1 + s)) has the derivative dn/ds = 3 (log(1 + s) − s)/((1 + s) log(1 + s))². -/
theorem deriv_local_avrami_exponent (s : ℝ) (hs : 0 < s) (hne : (1 + s) * log (1 + s) ≠ 0)
    (hne1 : ((1 + s) * log (1 + s)) ^ 2 ≠ 0) :
    deriv (fun s ↦ 3 * s / ((1 + s) * log (1 + s))) s = 3 * (log (1 + s) - s) / ((1 + s) * log (1 + s)) ^ 2 := by
  have hder : HasDerivAt (fun s ↦ 3 * s / ((1 + s) * log (1 + s))) _ s :=
    ((hasDerivAt_id' _).const_mul 3).fun_div (((hasDerivAt_id' _).const_add 1).fun_mul (((hasDerivAt_id' _).const_add 1).log (by positivity))) hne
  rw [hder.deriv]
  field_simp
  ring

end RecrystallisationWithSecondOrderRecovery
